import Mathlib

/-!
# Oxidant supply through the oxide on cylindrical silicon walls

A long silicon cylinder oxidizes from its side wall, which is convex (a pillar, rb > ra) or concave (a round hole, rb < ra). Here ra is the radius of the silicon/oxide interface and rb that of the free oxide surface. Oxidant diffuses radially through the oxide with diffusivity DD and is consumed at the interface by a first-order reaction with rate constant kk. The gas-transfer coefficient hh refers to concentrations in the oxide, and Cs is the oxidant concentration in the oxide in equilibrium with the gas. Cap is the oxidant concentration at the interface of the pillar, and r is the radial coordinate. The concentration profile is steady, with no sources inside the oxide and no transport by oxide motion. DD, kk, hh and Cs are constants unaffected by stress or curvature.
-/

open Real

namespace OxidantSupplyThroughTheOxideOn

/-- For the logarithmic concentration profile on a convex wall, the diffusive flux into the silicon/oxide interface equals the reaction rate kk·Cap per unit interface area. -/
theorem convex_interface_flux_eq_reaction_rate (ra rb kk hh DD Cs Cap : ℝ) (hra : 0 < ra) (hrb : 0 < rb) (hkk : 0 < kk) (hhh : 0 < hh)
    (hDD : 0 < DD) (hCs : 0 < Cs)
    (hne : 1 + kk * ra / (hh * rb) + kk * ra / DD * log (rb / ra) ≠ 0)
    (eCap : Cap = Cs / (1 + kk * ra / (hh * rb) + kk * ra / DD * log (rb / ra))) :
    DD * deriv (fun r ↦ Cs / (1 + kk * ra / (hh * rb) + kk * ra / DD * log (rb / ra)) * (1 + kk * ra / DD * log (r / ra))) ra = kk * Cap := by
  subst eCap
  have hder : HasDerivAt (fun r ↦ Cs / (1 + kk * ra / (hh * rb) + kk * ra / DD * log (rb / ra)) * (1 + kk * ra / DD * log (r / ra))) _ ra :=
    (((((hasDerivAt_id' _).div_const ra).log (by positivity)).const_mul (kk * ra / DD)).const_add 1).const_mul (Cs / (1 + kk * ra / (hh * rb) + kk * ra / DD * log (rb / ra)))
  rw [hder.deriv]
  field_simp

/-- For the same profile on a convex wall, the inward diffusive flux at the free oxide surface equals the gas-transfer flux, which is hh times the difference between Cs and the concentration at that surface. -/
theorem convex_surface_flux_eq_gas_transfer (ra rb kk hh DD Cs : ℝ) (hra : 0 < ra) (hrb : 0 < rb) (hkk : 0 < kk) (hhh : 0 < hh)
    (hDD : 0 < DD) (hCs : 0 < Cs)
    (hne : 1 + kk * ra / (hh * rb) + kk * ra / DD * log (rb / ra) ≠ 0) :
    DD * deriv (fun r ↦ Cs / (1 + kk * ra / (hh * rb) + kk * ra / DD * log (rb / ra)) * (1 + kk * ra / DD * log (r / ra))) rb = hh * (Cs - Cs / (1 + kk * ra / (hh * rb) + kk * ra / DD * log (rb / ra)) * (1 + kk * ra / DD * log (rb / ra))) := by
  have hder : HasDerivAt (fun r ↦ Cs / (1 + kk * ra / (hh * rb) + kk * ra / DD * log (rb / ra)) * (1 + kk * ra / DD * log (r / ra))) _ rb :=
    (((((hasDerivAt_id' _).div_const ra).log (by positivity)).const_mul (kk * ra / DD)).const_add 1).const_mul (Cs / (1 + kk * ra / (hh * rb) + kk * ra / DD * log (rb / ra)))
  rw [hder.deriv]
  grind

/-- For the logarithmic concentration profile on a concave wall, the diffusive flux from the free surface into the oxide, directed toward larger radius, equals the gas-transfer flux at that surface. -/
theorem concave_surface_flux_eq_gas_transfer (ra rb kk hh DD Cs : ℝ) (hra : 0 < ra) (hrb : 0 < rb) (hkk : 0 < kk) (hhh : 0 < hh)
    (hDD : 0 < DD) (hCs : 0 < Cs)
    (hne : 1 + kk * ra / (hh * rb) - kk * ra / DD * log (rb / ra) ≠ 0) :
    (-DD) * deriv (fun r ↦ Cs / (1 + kk * ra / (hh * rb) - kk * ra / DD * log (rb / ra)) * (1 - kk * ra / DD * log (r / ra))) rb = hh * (Cs - Cs / (1 + kk * ra / (hh * rb) - kk * ra / DD * log (rb / ra)) * (1 - kk * ra / DD * log (rb / ra))) := by
  have hder : HasDerivAt (fun r ↦ Cs / (1 + kk * ra / (hh * rb) - kk * ra / DD * log (rb / ra)) * (1 - kk * ra / DD * log (r / ra))) _ rb :=
    (((((hasDerivAt_id' _).div_const ra).log (by positivity)).const_mul (kk * ra / DD)).const_sub 1).const_mul (Cs / (1 + kk * ra / (hh * rb) - kk * ra / DD * log (rb / ra)))
  rw [hder.deriv]
  grind

end OxidantSupplyThroughTheOxideOn
